import Mathlib

/-!
# One-loop Gaussian to Wilson–Fisher crossover and the field theory of a polymer blend

An n-component field ψ in 4−ep dimensions has energy density ½(∇ψ)²+½rψ²+u(ψ²)², in units of kT. The premise is the one-loop flow dg/dl = ep·g(1−g), d(ln t)/dl = 2−a·ep·g. Here exp(l) is the rescaling factor, g = u/u* the coupling relative to its fixed-point value, w its initial value, t the distance from criticality, a = (n+2)/(n+8), and q a loop momentum in cutoff units. Write Q = 1+w(exp(ep·l)−1). Matching the susceptibility to exp(2l) where t reaches 1 gives the effective susceptibility exponent γ_eff = 1/(1−a·ep·g/2).

A symmetric polymer blend has Ns segments per chain, each of length b and volume v. At volume fraction ½+m, its Flory–Huggins free-energy density, to fourth order and with a gradient term, is taken as [b²(∇m)²/9+2·tau·m²/Ns+4m⁴/(3Ns)]/v, where tau = 1−Ns·χ_F/2 and χ_F is the Flory parameter. The blend's field ψ is defined by m² = 9vψ²/(2b²).
-/

open Real

namespace OneLoopGaussianToWilsonFisher

/-- The blend's gradient coefficient b²/(9v), multiplied by the field rescaling m²/ψ² = 9v/(2b²), equals 1/2. -/
theorem blend_gradient_coefficient_eq_half (b v : ℝ) (hb : 0 < b) (hv : 0 < v) :
    b ^ 2 / (9 * v) * (9 * v / (2 * b ^ 2)) = 1 / 2 := by
  field_simp

/-- Twice the blend's coefficient of m², multiplied by the field rescaling 9v/(2b²), equals 18·tau/(Ns·b²). This is the bare coefficient r of ½ψ². -/
theorem blend_quadratic_coefficient (Ns b v tau : ℝ) (hNs : 0 < Ns) (hb : 0 < b) (hv : 0 < v) (htau : 0 < tau) :
    2 * (2 * tau / (Ns * v)) * (9 * v / (2 * b ^ 2)) = 18 * tau / (Ns * b ^ 2) := by
  field_simp
  ring

/-- The blend's coefficient of m⁴, multiplied by the square of the field rescaling 9v/(2b²), equals 27v/(Ns·b⁴). This is the bare coefficient u of ψ⁴. -/
theorem blend_quartic_coupling (Ns b v : ℝ) (hNs : 0 < Ns) (hb : 0 < b) (hv : 0 < v) :
    4 / (3 * Ns * v) * (9 * v / (2 * b ^ 2)) ^ 2 = 27 * v / (Ns * b ^ 4) := by
  field_simp
  ring

/-- For positive t and q, the one-loop integrand of the inverse susceptibility with its critical value subtracted, q³[1/(q²+t) − 1/q²], equals −t·q/(q²+t). -/
theorem subtracted_one_loop_integrand_eq (t q : ℝ) (ht : 0 < t) (hq : 0 < q) :
    q ^ 3 * (1 / (q ^ 2 + t) - 1 / q ^ 2) = (-t) * q / (q ^ 2 + t) := by
  field_simp
  ring

/-- For any positive w, the running coupling g = w·exp(ep·l)/Q satisfies the flow equation dg/dl = ep·g(1−g) at l > 0. -/
theorem running_coupling_solves_one_loop_flow (l w ep : ℝ) (hl : 0 < l) (hw : 0 < w) (hep : 0 < ep)
    (hne : 1 + w * (exp (ep * l) - 1) ≠ 0) :
    deriv (fun l ↦ w * exp (ep * l) / (1 + w * (exp (ep * l) - 1))) l = ep * (w * exp (ep * l) / (1 + w * (exp (ep * l) - 1))) * (1 - w * exp (ep * l) / (1 + w * (exp (ep * l) - 1))) := by
  have hder : HasDerivAt (fun l ↦ w * exp (ep * l) / (1 + w * (exp (ep * l) - 1))) _ l :=
    (((hasDerivAt_id' _).const_mul ep).exp.const_mul w).fun_div (((((hasDerivAt_id' _).const_mul ep).exp.sub_const 1).const_mul w).const_add 1) hne
  rw [hder.deriv]
  field_simp

/-- The function 2l − a·ln Q, which stands for ln(t(l)/t(0)), has derivative 2 − a·ep·g with respect to l, where g = w·exp(ep·l)/Q. -/
theorem log_distance_from_criticality_solves_one_loop_flow (l w a ep : ℝ) (hl : 0 < l) (hw : 0 < w) (ha : 0 < a) (hep : 0 < ep)
    (hne : 1 + w * (exp (ep * l) - 1) ≠ 0) :
    deriv (fun l ↦ 2 * l - a * log (1 + w * (exp (ep * l) - 1))) l = 2 - a * ep * w * exp (ep * l) / (1 + w * (exp (ep * l) - 1)) := by
  have hder : HasDerivAt (fun l ↦ 2 * l - a * log (1 + w * (exp (ep * l) - 1))) _ l :=
    ((hasDerivAt_id' _).const_mul 2).fun_sub (((((((hasDerivAt_id' _).const_mul ep).exp.sub_const 1).const_mul w).const_add 1).log hne).const_mul a)
  rw [hder.deriv]
  ring

/-- With g = w·exp(ep·l)/Q, the derivative of γ_eff = 1/(1−a·ep·g/2) with respect to the matching scale l is (a·ep²/2)·γ_eff²·g(1−g), provided the denominators are nonzero. -/
theorem effective_exponent_deriv_wrt_matching_scale (l w a ep : ℝ) (hl : 0 < l) (hw : 0 < w) (ha : 0 < a) (hep : 0 < ep)
    (hne : 1 - a * ep * w * exp (ep * l) / (2 * (1 + w * (exp (ep * l) - 1))) ≠ 0)
    (hne1 : 2 * (1 + w * (exp (ep * l) - 1)) ≠ 0)
    (hne2 : (1 - a * ep * w * exp (ep * l) / (2 * (1 + w * (exp (ep * l) - 1)))) ^ 2 ≠ 0)
    (hne3 : 1 + w * (exp (ep * l) - 1) ≠ 0) :
    deriv (fun l ↦ 1 / (1 - a * ep * w * exp (ep * l) / (2 * (1 + w * (exp (ep * l) - 1))))) l = a * ep ^ 2 / 2 * (w * exp (ep * l) / (1 + w * (exp (ep * l) - 1))) * (1 - w * exp (ep * l) / (1 + w * (exp (ep * l) - 1))) / (1 - a * ep * w * exp (ep * l) / (2 * (1 + w * (exp (ep * l) - 1)))) ^ 2 := by
  have hder : HasDerivAt (fun l ↦ 1 / (1 - a * ep * w * exp (ep * l) / (2 * (1 + w * (exp (ep * l) - 1))))) _ l :=
    (hasDerivAt_const _ 1).fun_div (((((hasDerivAt_id' _).const_mul ep).exp.const_mul (a * ep * w)).fun_div ((((((hasDerivAt_id' _).const_mul ep).exp.sub_const 1).const_mul w).const_add 1).const_mul 2) hne1).const_sub 1) hne
  rw [hder.deriv]
  field_simp
  ring

/-- The flow function ep·g(1−g), with its variable g written here as w, has slope −ep at the Wilson–Fisher fixed point g = 1. -/
theorem coupling_flow_slope_at_fixed_point_eq_neg_ep (ep : ℝ) (hep : 0 < ep) :
    deriv (fun w ↦ ep * w * (1 - w)) 1 = -ep := by
  have hder : HasDerivAt (fun w ↦ ep * w * (1 - w)) _ 1 :=
    ((hasDerivAt_id' _).const_mul ep).fun_mul ((hasDerivAt_id' _).const_sub 1)
  rw [hder.deriv]
  ring

end OneLoopGaussianToWilsonFisher
